import Mathlib

/-!
# Melting temperature under pressure and at depth in a melt

A single-component crystal coexists with its melt across a flat interface, both phases having the same temperature and pressure. The densities are rl for the melt and rs for the crystal, so rl / rs − 1 is the fractional expansion on freezing, relative to the melt's volume. Ls is the latent heat absorbed per unit mass on melting, and dvs is the specific volume of the melt minus that of the crystal. Both are taken as constant along the coexistence line. T0s is the melting temperature at the surface pressure, and ps is the pressure in excess of that surface pressure. For the dependence on depth, the melt is at rest with uniform density; z is the depth below its free surface and gr the gravitational acceleration.
-/

open Real

namespace MeltingTemperatureUnderPressureAndAt

/-- The change in specific volume on melting equals minus the fractional expansion on freezing, divided by the melt density. -/
theorem volume_change_on_melting_from_freezing_expansion (rl rs : ℝ) (hrl : 0 < rl) (hrs : 0 < rs) :
    1 / rl - 1 / rs = (-(rl / rs - 1)) / rl := by
  field_simp
  ring

/-- The exponential melting curve satisfies the Clapeyron equation: its slope with respect to pressure is the melting temperature times the specific volume change on melting, divided by the latent heat. -/
theorem exponential_melting_curve_satisfies_clapeyron (Ls T0s ps dvs : ℝ) (hLs : 0 < Ls) (hT0s : 0 < T0s) (hps : 0 < ps) :
    deriv (fun ps ↦ T0s * exp (dvs * ps / Ls)) ps = T0s * exp (dvs * ps / Ls) * dvs / Ls := by
  have hder : HasDerivAt (fun ps ↦ T0s * exp (dvs * ps / Ls)) _ ps :=
    (((hasDerivAt_id' _).const_mul dvs).div_const Ls).exp.const_mul T0s
  rw [hder.deriv]
  ring

/-- For the exponential law of melting temperature against depth, the derivative with respect to depth equals the hydrostatic pressure gradient times the Clapeyron slope at the local melting temperature. -/
theorem melting_temperature_depth_gradient_eq_hydrostatic_clapeyron (rl rs Ls T0s gr z : ℝ) (hrl : 0 < rl) (hrs : 0 < rs) (hLs : 0 < Ls) (hT0s : 0 < T0s)
    (hgr : 0 < gr) (hz : 0 < z) :
    deriv (fun z ↦ T0s * exp ((-(rl / rs - 1)) * gr * z / Ls)) z = rl * gr * T0s * exp ((-(rl / rs - 1)) * gr * z / Ls) * (1 / rl - 1 / rs) / Ls := by
  have hder : HasDerivAt (fun z ↦ T0s * exp ((-(rl / rs - 1)) * gr * z / Ls)) _ z :=
    (((hasDerivAt_id' _).const_mul ((-(rl / rs - 1)) * gr)).div_const Ls).exp.const_mul T0s
  rw [hder.deriv]
  field_simp
  ring

end MeltingTemperatureUnderPressureAndAt
